import Mathlib

/-!
# Field in a tunnelling gap with a series resistor

A filament tip faces an electrode across a gap of length g. The gap resistance is modelled as R = r0·exp(g/dd), with constant prefactor r0 and tunnelling decay length dd. A constant resistance rs lies in series, and the total voltage vv across both is held fixed. The mean gap field is the gap voltage divided by the gap length, F = vv·R/(g·(R + rs)).

For a closing step of finite size, x = g/dd is the starting gap in decay lengths, r = R/rs is the resistance ratio at that gap, and eta is the decrease of the gap in decay lengths. The step changes the resistance ratio from r to r·exp(−eta).
-/

open Real

namespace FieldInATunnellingGapWith

/-- The derivative of the logarithm of the mean gap field with respect to the gap length, at fixed total voltage, is rs/(dd·(R + rs)) − 1/g, where R = r0·exp(g/dd). -/
theorem deriv_log_gap_field (g dd r0 rs vv : ℝ) (hg : 0 < g) (hdd : 0 < dd) (hr0 : 0 < r0) (hrs : 0 < rs)
    (hvv : 0 < vv) :
    deriv (fun g ↦ log (vv * r0 * exp (g / dd) / (g * (r0 * exp (g / dd) + rs)))) g = rs / (dd * (r0 * exp (g / dd) + rs)) - 1 / g := by
  have hder : HasDerivAt (fun g ↦ log (vv * r0 * exp (g / dd) / (g * (r0 * exp (g / dd) + rs)))) _ g :=
    ((((hasDerivAt_id' _).div_const dd).exp.const_mul (vv * r0)).fun_div ((hasDerivAt_id' _).fun_mul ((((hasDerivAt_id' _).div_const dd).exp.const_mul r0).add_const rs)) (by positivity)).log (by positivity)
  rw [hder.deriv]
  field_simp
  ring

/-- Written with the same numerator, the fields before and after the closing step have denominators proportional to x·(r + 1) and (x − eta)·(r + exp(eta)). The first minus the second equals eta times the difference between r and x·(exp(eta) − 1)/eta − exp(eta). -/
theorem field_denominator_sub_after_finite_closing (x r eta : ℝ) (hx : 0 < x) (hr : 0 < r) (heta : 0 < eta) :
    x * (r + 1) - (x - eta) * (r + exp eta) = eta * (r - (x * (exp eta - 1) / eta - exp eta)) := by
  field_simp
  ring

end FieldInATunnellingGapWith
